import Mathlib

/-!
# Relaxation modes of a three-isomer reaction network

The three trimethylbenzene isomers interconvert by first-order steps on an acid catalyst of constant activity and temperature, with detailed balance at equilibrium. Their equilibrium mole fractions are q1, q2 and q3. The deviation of the composition from equilibrium is a sum of two modes, each a fixed direction times an amplitude that decays exponentially. The slow mode has the direction x₁ = (a, b, −a − b), whose components sum to zero. The direction of the fast mode is proportional to x₂ = (1, 1, 1) × (a/q1, b/q2, (−a − b)/q3), a cross product. At time t the amplitudes are c1·exp(−m1·t) for the slow mode and c2·exp(−m2·t) for the fast one, where c1 and c2 are the initial amplitudes, taken as positive, and m1 and m2 are the decay rate constants.
-/

open Real

namespace RelaxationModesOfAThreeIsomer

/-- The vector x₂ given by the cross product is orthogonal to the slow direction x₁ when the products of their components are weighted by the inverse equilibrium mole fractions. -/
theorem cross_product_direction_orthogonal_to_slow_mode (q1 q2 q3 a b : ℝ) (hq1 : 0 < q1) (hq2 : 0 < q2) (hq3 : 0 < q3) :
    a * (((-a) - b) / q3 - b / q2) / q1 + b * (a / q1 - ((-a) - b) / q3) / q2 + ((-a) - b) * (b / q2 - a / q1) / q3 = 0 := by
  ring

/-- The time derivative of the logarithm of the fast amplitude, divided by that of the slow amplitude, equals the ratio m2/m1 of the decay rate constants, provided the divisor is not zero. -/
theorem log_amplitude_slope_eq_decay_constant_ratio (t m1 m2 c1 c2 : ℝ) (ht : 0 < t) (hm1 : 0 < m1) (hm2 : 0 < m2) (hc1 : 0 < c1)
    (hc2 : 0 < c2) (hne : deriv (fun t ↦ log (c1 * exp ((-m1) * t))) t ≠ 0) :
    deriv (fun t ↦ log (c2 * exp ((-m2) * t))) t / deriv (fun t ↦ log (c1 * exp ((-m1) * t))) t = m2 / m1 := by
  have hder1 : HasDerivAt (fun t ↦ log (c2 * exp ((-m2) * t))) _ t :=
    (((hasDerivAt_id' _).const_mul (-m2)).exp.const_mul c2).log (by positivity)
  have hder2 : HasDerivAt (fun t ↦ log (c1 * exp ((-m1) * t))) _ t :=
    (((hasDerivAt_id' _).const_mul (-m1)).exp.const_mul c1).log (by positivity)
  rw [hder1.deriv, hder2.deriv]
  field_simp

end RelaxationModesOfAThreeIsomer
